import Mathlib

/-!
# Temperature slopes of monomer coverage and chain starting in initiated CVD

In initiated chemical vapour deposition, monomer adsorbs on a substrate at temperature T with equilibrium constant K = K₀ exp(q·b), where b = 1/(RT) and q is the molar heat released on adsorption. The monomer pressure P is fixed.

For the coverage, adsorption follows the Langmuir model: p = K₀P, Ms = KP, and ths is the occupied fraction of sites.

For chain starting, adsorption is dilute, with M = NKP monomers per area on N sites per area. Primary radicals, captured at constant flux jc, either desorb or add to a monomer, with activation energies ex and e1 and constant Arrhenius prefactors Aₓ and A₁. Here p = (A₁/Aₓ)NK₀P and Ms = (A₁/Aₓ)M. The ratio of addition rate to desorption rate is ys, and fs is the probability that a captured radical starts a chain. Chains start at the rate jc·fs.
-/

open Real

namespace TemperatureSlopesOfMonomerCoverageAnd

/-- At fixed pressure, the derivative of the logarithm of the Langmuir coverage with respect to 1/(RT) equals the fraction of free sites times the heat of adsorption. -/
theorem deriv_log_coverage_eq_free_fraction_mul_adsorption_heat (b q p Ms ths : ℝ) (hb : 0 < b) (hq : 0 < q) (hp : 0 < p) (eMs : Ms = p * exp (q * b))
    (eths : ths = Ms / (1 + Ms)) :
    deriv (fun b ↦ log (p * exp (q * b) / (1 + p * exp (q * b)))) b = (1 - ths) * q := by
  subst eths eMs
  have hder : HasDerivAt (fun b ↦ log (p * exp (q * b) / (1 + p * exp (q * b)))) _ b :=
    ((((hasDerivAt_id' _).const_mul q).exp.const_mul p).fun_div ((((hasDerivAt_id' _).const_mul q).exp.const_mul p).const_add 1) (by positivity)).log (by positivity)
  rw [hder.deriv]
  field_simp

/-- At fixed monomer pressure and captured radical flux, the apparent activation energy of the chain-start rate is (1 − fs)(e1 − ex − q). This is the probability that a captured radical desorbs, times the addition barrier less the desorption barrier and the heat of monomer adsorption. -/
theorem apparent_activation_energy_of_chain_starting (b q e1 ex p jc Ms ys fs : ℝ) (hb : 0 < b) (hq : 0 < q) (he1 : 0 < e1) (hex : 0 < ex)
    (hp : 0 < p) (hjc : 0 < jc) (eMs : Ms = p * exp (q * b))
    (eys : ys = exp ((-(e1 - ex)) * b) * Ms) (efs : fs = ys / (1 + ys)) :
    -deriv (fun b ↦ log (jc * (exp ((-(e1 - ex)) * b) * (p * exp (q * b)) / (1 + exp ((-(e1 - ex)) * b) * (p * exp (q * b)))))) b = (1 - fs) * (e1 - ex - q) := by
  subst efs eys eMs
  have hder : HasDerivAt (fun b ↦ log (jc * (exp ((-(e1 - ex)) * b) * (p * exp (q * b)) / (1 + exp ((-(e1 - ex)) * b) * (p * exp (q * b)))))) _ b :=
    (((((hasDerivAt_id' _).const_mul (-(e1 - ex))).exp.fun_mul (((hasDerivAt_id' _).const_mul q).exp.const_mul p)).fun_div ((((hasDerivAt_id' _).const_mul (-(e1 - ex))).exp.fun_mul (((hasDerivAt_id' _).const_mul q).exp.const_mul p)).const_add 1) (by positivity)).const_mul jc).log (by positivity)
  rw [hder.deriv]
  field_simp
  ring

end TemperatureSlopesOfMonomerCoverageAnd
